import Mathlib

/-!
# Deformation energy of shrinking oxide replicas

A polymer domain binds metal and is then removed, leaving dense oxide with a smaller volume. Each edge of the domain changes by a factor λ, and its logarithmic strain is ln λ. L is the sum of the logarithmic strains over the free directions, equal to ln v, where v is the oxide volume divided by the original domain volume. A long line has fixed length and is free in width and height, with strains x and L − x. A free-standing post is free in all three directions, with strains x, y and L − x − y. The model deformation energy has the same stiffness K in every free direction: E = (K/2) · (sum of the squared strains). The theorems are written for E/K.
-/

open Real

namespace DeformationEnergyOfShrinkingOxideReplicas

/-- For a line with two free directions, the deformation energy divided by the stiffness is half the sum of L²/2 and the squared deviations of the two strains from their mean L/2. -/
theorem line_energy_eq_mean_strain_term_add_deviations (x L : ℝ) :
    (x ^ 2 + (L - x) ^ 2) / 2 = (L ^ 2 / 2 + (x - L / 2) ^ 2 + (L - x - L / 2) ^ 2) / 2 := by
  ring

/-- For a post with three free directions, the deformation energy divided by the stiffness is half the sum of L²/3 and the squared deviations of the three strains from their mean L/3. -/
theorem post_energy_eq_mean_strain_term_add_deviations (x y L : ℝ) :
    (x ^ 2 + y ^ 2 + (L - x - y) ^ 2) / 2 = (L ^ 2 / 3 + (x - L / 3) ^ 2 + (y - L / 3) ^ 2 + (L - x - y - L / 3) ^ 2) / 2 := by
  ring

end DeformationEnergyOfShrinkingOxideReplicas
